import Mathlib

/-!
# Sheet resistance of a silicide film with circular holes

A uniform, ohmic silicide film carries a steady in-plane current and contains insulating circular holes through its full thickness. Its sheet resistance is R_s with the holes and R₀ without them. For a single hole, a is its radius, r the distance from its centre, E0 the uniform electric field far away, and th the polar angle measured from the direction of that field. For many holes, f is the fraction of the sample area, holes included, that they cover. The Maxwell estimate of R_s/R₀ assumes that each hole responds as if isolated in the mean field of the remaining film. For the bounds on R_s/R₀, each hole lies at the centre of a private disc; these discs lie inside the sample and do not overlap. The ratio s of hole area to disc area is the same for all holes. The bounds follow from the dissipated power of a trial potential and a trial current.
-/

open Real

namespace SheetResistanceOfASilicideFilm

/-- The potential −E0 (r + a²/r) cos th around a single hole has zero radial derivative at the rim r = a. -/
theorem radial_derivative_of_potential_zero_at_rim (a E0 th : ℝ) (ha : 0 < a) (hE0 : 0 < E0) :
    deriv (fun r ↦ (-E0) * (r + a ^ 2 / r) * cos th) a = 0 := by
  have hder : HasDerivAt (fun r ↦ (-E0) * (r + a ^ 2 / r) * cos th) _ a :=
    (((hasDerivAt_id' _).fun_add ((hasDerivAt_const _ (a ^ 2)).fun_div (hasDerivAt_id' _) (by positivity))).const_mul (-E0)).mul_const (cos th)
  rw [hder.deriv]
  field_simp
  ring

/-- The Maxwell estimate of R_s/R₀, written as 1 + 2f/(1 − f), equals (1 + f)/(1 − f). -/
theorem maxwell_estimate_closed_form (f : ℝ) (hf : 0 < f) (hne : 1 - f ≠ 0) :
    1 + 2 * f / (1 - f) = (1 + f) / (1 - f) := by
  field_simp
  ring

/-- The power of the trial potential, relative to that of the intact film at the same voltage, simplifies from the sum over the regions outside and inside the private discs to 1 − 2f/(1 + s). -/
theorem trial_potential_relative_power (f s : ℝ) (hf : 0 < f) (hs : 0 < s) :
    1 - f / s * (1 - (1 - s) / (1 + s)) = 1 - 2 * f / (1 + s) := by
  field_simp
  ring

/-- The power of the trial current, relative to that of the intact film at the same total current, simplifies from the sum over the regions outside and inside the private discs to 1 + 2f/(1 − s). -/
theorem trial_current_relative_power (f s : ℝ) (hf : 0 < f) (hs : 0 < s) (hne : 1 - s ≠ 0) :
    1 + f / s * ((1 + s) / (1 - s) - 1) = 1 + 2 * f / (1 - s) := by
  field_simp
  ring

/-- The upper bound 1 + 2f/(1 − s) on R_s/R₀ minus the Maxwell estimate 1 + 2f/(1 − f) equals 2f(s − f)/((1 − s)(1 − f)). -/
theorem upper_bound_sub_maxwell_estimate (f s : ℝ) (hf : 0 < f) (hs : 0 < s) (hne : 1 - s ≠ 0) (hne1 : 1 - f ≠ 0)
    (hne2 : (1 - s) * (1 - f) ≠ 0) :
    2 * f / (1 - s) - 2 * f / (1 - f) = 2 * f * (s - f) / ((1 - s) * (1 - f)) := by
  field_simp
  ring

/-- The inverse of the lower bound on R_s/R₀, 1 − 2f/(1 + s), minus the inverse of the Maxwell estimate, (1 − f)/(1 + f), equals 2f(s − f)/((1 + s)(1 + f)). -/
theorem inverse_lower_bound_sub_inverse_maxwell_estimate (f s : ℝ) (hf : 0 < f) (hs : 0 < s) :
    1 - 2 * f / (1 + s) - (1 - f) / (1 + f) = 2 * f * (s - f) / ((1 + s) * (1 + f)) := by
  field_simp
  ring

end SheetResistanceOfASilicideFilm
